import Mathlib

/-!
# The barrier for a cap-shaped electrochemical nucleus

A metal droplet nucleates as a spherical cap on a flat, inert electrode at fixed overpotential. The deposit is incompressible, interfacial energies are constant and isotropic, and line tension is neglected.

Here r is the radius of curvature; u the cosine of the cap angle, taken positive (acute angles); gs the deposit–electrolyte interfacial energy; dd the substrate–electrolyte minus the substrate–deposit interfacial energy, taken positive; w = dd/gs. In the formation work and barrier, Young's equation u = dd/gs is assumed. Further, fu = (2 + u)(1 − u)²/4 is the cap-to-sphere volume ratio; q the charge ze transferred per atom; et the overpotential (equilibrium minus electrode potential); vv the volume per atom; g = q·et/vv the free energy released per unit volume. Gr is the formation work, Gsym the barrier, and nsym the critical nucleus's atom count. The critical radius is 2·gs/g.
-/

open Real

namespace TheBarrierForACapShaped

/-- The factor 1 − u − (1 − u³)/3, which multiplies πr³ in the volume of the cap, equals (2 − 3u + u³)/3. -/
theorem cap_volume_bracket_eq_cubic (u : ℝ) (hu : 0 < u) :
    1 - u - (1 - u ^ 3) / 3 = (2 - 3 * u + u ^ 3) / 3 := by
  ring

/-- Four times the cap-to-sphere volume ratio fu equals the cubic 2 − 3u + u³. -/
theorem four_mul_shape_factor_eq_cubic (u fu : ℝ) (hu : 0 < u) (efu : fu = (2 + u) * (1 - u) ^ 2 / 4) :
    4 * fu = 2 - 3 * u + u ^ 3 := by
  subst efu
  ring

/-- The product (1 + u)(2 − w(1 + u)), which occurs in the derivative of the interfacial energy with respect to u at fixed volume, expands to 2 + 2u − w − 2wu − wu². -/
theorem interfacial_derivative_first_product_expansion (u w : ℝ) (hu : 0 < u) (hw : 0 < w) :
    (1 + u) * (2 - w * (1 + u)) = 2 + 2 * u - w - 2 * w * u - w * u ^ 2 := by
  ring

/-- The product (2 + u)(1 − wu), which is subtracted in the derivative of the interfacial energy with respect to u at fixed volume, expands to 2 + u − 2wu − wu². -/
theorem interfacial_derivative_second_product_expansion (u w : ℝ) (hu : 0 < u) (hw : 0 < w) :
    (2 + u) * (1 - w * u) = 2 + u - 2 * w * u - w * u ^ 2 := by
  ring

/-- At the Young angle, the sum of the cap's bulk, curved-surface and base terms equals fu times the work of forming a full sphere of the same radius, 4π·gs·r² − 4π·g·r³/3. -/
theorem cap_work_eq_shape_factor_mul_sphere_work (r gs g u Gr fu : ℝ) (hr : 0 < r) (hgs : 0 < gs) (hg : 0 < g) (hu : 0 < u)
    (eGr : Gr = (-g) * π * r ^ 3 * (2 - 3 * u + u ^ 3) / 3 + gs * 2 * π * r ^ 2 * (1 - u) - gs * u * π * r ^ 2 * (1 - u ^ 2))
    (efu : fu = (2 + u) * (1 - u) ^ 2 / 4) :
    Gr = fu * (4 * π * gs * r ^ 2 - 4 * π * g * r ^ 3 / 3) := by
  subst efu eGr
  ring

/-- At the radius 2·gs/g, the cap's bulk, curved-surface and base terms sum to 16π·gs³·fu/(3g²). -/
theorem cap_work_at_critical_radius (gs g u fu : ℝ) (hgs : 0 < gs) (hg : 0 < g) (hu : 0 < u)
    (efu : fu = (2 + u) * (1 - u) ^ 2 / 4) :
    (-g) * π * (2 * gs / g) ^ 3 * (2 - 3 * u + u ^ 3) / 3 + gs * 2 * π * (2 * gs / g) ^ 2 * (1 - u) - gs * u * π * (2 * gs / g) ^ 2 * (1 - u ^ 2) = 16 * π * gs ^ 3 * fu / (3 * g ^ 2) := by
  subst efu
  field_simp
  ring

/-- With driving force q·et/vv per unit volume, the work of forming the cap of radius 2·gs·vv/(q·et) equals the barrier Gsym = 16π·gs³·vv²·fu/(3(q·et)²). -/
theorem cap_work_at_critical_radius_in_terms_of_overpotential (gs q vv et u fu Gsym : ℝ) (hgs : 0 < gs) (hq : 0 < q) (hvv : 0 < vv) (het : 0 < et)
    (hu : 0 < u) (efu : fu = (2 + u) * (1 - u) ^ 2 / 4)
    (eGsym : Gsym = 16 * π * gs ^ 3 * vv ^ 2 * fu / (3 * (q * et) ^ 2)) :
    (-(q * et / vv)) * π * (2 * gs * vv / (q * et)) ^ 3 * (2 - 3 * u + u ^ 3) / 3 + gs * 2 * π * (2 * gs * vv / (q * et)) ^ 2 * (1 - u) - gs * u * π * (2 * gs * vv / (q * et)) ^ 2 * (1 - u ^ 2) = Gsym := by
  subst eGsym efu
  field_simp
  ring

/-- The volume of the cap of radius 2·gs·vv/(q·et), divided by the volume per atom, equals nsym = 32π·gs³·vv²·fu/(3(q·et)³). -/
theorem critical_nucleus_atom_count (gs q vv et u fu nsym : ℝ) (hgs : 0 < gs) (hq : 0 < q) (hvv : 0 < vv) (het : 0 < et)
    (hu : 0 < u) (efu : fu = (2 + u) * (1 - u) ^ 2 / 4)
    (ensym : nsym = 32 * π * gs ^ 3 * vv ^ 2 * fu / (3 * (q * et) ^ 3)) :
    4 * π * (2 * gs * vv / (q * et)) ^ 3 * ((2 + u) * (1 - u) ^ 2 / 4) / (3 * vv) = nsym := by
  subst ensym efu
  field_simp
  ring

/-- The barrier equals half the number of atoms in the critical nucleus times the driving force per atom, q·et. -/
theorem barrier_eq_half_atom_count_mul_driving_force (gs q vv et u fu Gsym nsym : ℝ) (hgs : 0 < gs) (hq : 0 < q) (hvv : 0 < vv) (het : 0 < et)
    (hu : 0 < u) (efu : fu = (2 + u) * (1 - u) ^ 2 / 4)
    (eGsym : Gsym = 16 * π * gs ^ 3 * vv ^ 2 * fu / (3 * (q * et) ^ 2))
    (ensym : nsym = 32 * π * gs ^ 3 * vv ^ 2 * fu / (3 * (q * et) ^ 3)) :
    Gsym = nsym * q * et / 2 := by
  subst ensym eGsym efu
  field_simp
  ring

/-- At fixed gs, vv, q and contact angle, the derivative of the barrier with respect to the overpotential is −q times the number of atoms in the critical nucleus. -/
theorem barrier_deriv_overpotential_eq_neg_charge_mul_atom_count (gs q vv et u fu nsym : ℝ) (hgs : 0 < gs) (hq : 0 < q) (hvv : 0 < vv) (het : 0 < et)
    (hu : 0 < u) (efu : fu = (2 + u) * (1 - u) ^ 2 / 4)
    (ensym : nsym = 32 * π * gs ^ 3 * vv ^ 2 * fu / (3 * (q * et) ^ 3)) :
    deriv (fun et ↦ 16 * π * gs ^ 3 * vv ^ 2 * ((2 + u) * (1 - u) ^ 2 / 4) / (3 * (q * et) ^ 2)) et = (-q) * nsym := by
  subst ensym efu
  have hder : HasDerivAt (fun et ↦ 16 * π * gs ^ 3 * vv ^ 2 * ((2 + u) * (1 - u) ^ 2 / 4) / (3 * (q * et) ^ 2)) _ et :=
    (hasDerivAt_const _ (16 * π * gs ^ 3 * vv ^ 2 * ((2 + u) * (1 - u) ^ 2 / 4))).fun_div ((((hasDerivAt_id' _).const_mul q).fun_pow 2).const_mul 3) (by positivity)
  rw [hder.deriv]
  field_simp
  ring

/-- At fixed g and dd, with the contact angle following u = dd/gs, the derivative of the barrier with respect to the deposit–electrolyte energy gs equals the curved area of the critical cap, 2π(2·gs/g)²(1 − dd/gs). -/
theorem barrier_deriv_surface_energy_eq_curved_area (gs g dd : ℝ) (hgs : 0 < gs) (hg : 0 < g) (hdd : 0 < dd) :
    deriv (fun gs ↦ 16 * π * gs ^ 3 * (2 + dd / gs) * (1 - dd / gs) ^ 2 / (12 * g ^ 2)) gs = 2 * π * (2 * gs / g) ^ 2 * (1 - dd / gs) := by
  have hder : HasDerivAt (fun gs ↦ 16 * π * gs ^ 3 * (2 + dd / gs) * (1 - dd / gs) ^ 2 / (12 * g ^ 2)) _ gs :=
    (((((hasDerivAt_id' _).fun_pow 3).const_mul (16 * π)).fun_mul (((hasDerivAt_const _ dd).fun_div (hasDerivAt_id' _) (by positivity)).const_add 2)).fun_mul ((((hasDerivAt_const _ dd).fun_div (hasDerivAt_id' _) (by positivity)).const_sub 1).fun_pow 2)).div_const (12 * g ^ 2)
  rw [hder.deriv]
  grind

/-- At fixed g and gs, with the contact angle following u = dd/gs, minus the derivative of the barrier with respect to dd equals the base area of the critical cap, π(2·gs/g)²(1 − (dd/gs)²). -/
theorem neg_barrier_deriv_substrate_energy_difference_eq_base_area (gs g dd : ℝ) (hgs : 0 < gs) (hg : 0 < g) (hdd : 0 < dd) :
    -deriv (fun dd ↦ 16 * π * gs ^ 3 * (2 + dd / gs) * (1 - dd / gs) ^ 2 / (12 * g ^ 2)) dd = π * (2 * gs / g) ^ 2 * (1 - (dd / gs) ^ 2) := by
  have hder : HasDerivAt (fun dd ↦ 16 * π * gs ^ 3 * (2 + dd / gs) * (1 - dd / gs) ^ 2 / (12 * g ^ 2)) _ dd :=
    (((((hasDerivAt_id' _).div_const gs).const_add 2).const_mul (16 * π * gs ^ 3)).fun_mul ((((hasDerivAt_id' _).div_const gs).const_sub 1).fun_pow 2)).div_const (12 * g ^ 2)
  rw [hder.deriv]
  grind

end TheBarrierForACapShaped
